import Mathlib

/-!
# Vacancy diffusion with reversible traps: occupation, total density and apparent activation energy

Vacancies in a crystal bind reversibly to immobile traps, each holding at most one vacancy in any of gs configurations with binding energy E_b. Free vacancies, of density cs, are dilute among free sites of density ns, so their fugacity is lam = cs/ns. Free and bound vacancies are in local equilibrium.

In the occupation theorem, es = E_b/(k_BT). In the total-density theorem, ts is the trap density C_t and ks is K = (ns/gs)·exp(−E_b/(k_BT)). In the activation-energy theorem, es is E_b itself, ts = gs·C_t/ns, and bb = 1/(k_BT); the free-vacancy diffusivity is D = ds·exp(−bb·em), with prefactor ds and migration energy em. There, traps are mostly empty, so the effective diffusivity is D/(1 + R), with R = ts·exp(bb·es) the ratio of bound to free vacancies, and ds, em, es, ts are independent of the temperature T.
-/

open Real

namespace VacancyDiffusionWithReversibleTrapsOccupation

/-- For a trap with grand partition function Ξ = 1 + gs·lam·exp(es), the mean occupation lam·∂(ln Ξ)/∂lam at lam = cs/ns equals cs/(cs + K), where K = ns·exp(−es)/gs. -/
theorem trap_occupation_from_grand_partition_function (gs es cs ns : ℝ) (hgs : 0 < gs) (hes : 0 < es) (hcs : 0 < cs) (hns : 0 < ns) :
    cs / ns * deriv (fun lam ↦ log (1 + gs * lam * exp es)) (cs / ns) = cs / (cs + ns * exp (-es) / gs) := by
  have hder : HasDerivAt (fun lam ↦ log (1 + gs * lam * exp es)) _ (cs / ns) :=
    ((((hasDerivAt_id' _).const_mul gs).mul_const (exp es)).const_add 1).log (by positivity)
  rw [hder.deriv]
  simp only [Real.exp_add, Real.exp_sub, Real.exp_neg]
  field_simp
  ring

/-- The derivative of the total vacancy density cs + ts·cs/(cs + ks) with respect to the free density cs is 1 + (ts/ks)·(1 − f)², where f = cs/(cs + ks) is the trap occupation. -/
theorem total_density_derivative_wrt_free_density (cs ks ts : ℝ) (hcs : 0 < cs) (hks : 0 < ks) (hts : 0 < ts) :
    deriv (fun cs ↦ cs + ts * cs / (cs + ks)) cs = 1 + ts / ks * (1 - cs / (cs + ks)) ^ 2 := by
  have hder : HasDerivAt (fun cs ↦ cs + ts * cs / (cs + ks)) _ cs :=
    (hasDerivAt_id' _).fun_add (((hasDerivAt_id' _).const_mul ts).fun_div ((hasDerivAt_id' _).add_const ks) (by positivity))
  rw [hder.deriv]
  field_simp
  ring

/-- The apparent activation energy −∂(ln D_eff)/∂bb of the effective diffusivity D_eff = ds·exp(−bb·em)/(1 + R), with R = ts·exp(bb·es), equals the migration energy em plus the binding energy es weighted by the bound fraction R/(1 + R). -/
theorem apparent_activation_energy_eq_migration_plus_weighted_binding (es ts ds bb em : ℝ) (hes : 0 < es) (hts : 0 < ts) (hds : 0 < ds) (hbb : 0 < bb)
    (hem : 0 < em) :
    -deriv (fun bb ↦ log (ds * exp ((-bb) * em) / (1 + ts * exp (bb * es)))) bb = em + es * ts * exp (bb * es) / (1 + ts * exp (bb * es)) := by
  have hder : HasDerivAt (fun bb ↦ log (ds * exp ((-bb) * em) / (1 + ts * exp (bb * es)))) _ bb :=
    ((((hasDerivAt_id' _).fun_neg.mul_const em).exp.const_mul ds).fun_div ((((hasDerivAt_id' _).mul_const es).exp.const_mul ts).const_add 1) (by positivity)).log (by positivity)
  rw [hder.deriv]
  field_simp
  ring

end VacancyDiffusionWithReversibleTrapsOccupation
